import Mathlib

/-!
# Quantum defects and the 4d–5f line of Sn¹³⁺

In the 4d–5f transition of Sn¹³⁺, one active electron moves outside a fixed spherical core of charge 14, in units of the elementary charge. The nucleus is taken as infinitely heavy, and relativistic and spin–orbit terms are neglected. With a quantum defect d₁ for the 4d level and a constant quantum defect d₂ for the nf series, the photon energy is Ry · 14² · [1/(4 − d₁)² − 1/(5 − d₂)²], where Ry is half the Hartree energy. The symbol lam stands for d₁ in the theorem on the 4d term and for d₂ in the theorem on the 5f term. Both terms are in units of Ry · 14².
-/

open Real

namespace QuantumDefectsAndTheDF

/-- The derivative of the 4d term 1/(4 − lam)² of the photon energy with respect to the 4d quantum defect lam is 2/(4 − lam)³, for positive lam other than 4. -/
theorem deriv_4d_term_wrt_quantum_defect (lam : ℝ) (hlam : 0 < lam) (hne : (4 - lam) ^ 2 ≠ 0) (hne1 : (4 - lam) ^ 3 ≠ 0) :
    deriv (fun lam ↦ 1 / (4 - lam) ^ 2) lam = 2 / (4 - lam) ^ 3 := by
  have hder : HasDerivAt (fun lam ↦ 1 / (4 - lam) ^ 2) _ lam :=
    (hasDerivAt_const _ 1).fun_div (((hasDerivAt_id' _).const_sub 4).fun_pow 2) hne
  rw [hder.deriv]
  grind

/-- The derivative of the 5f term −1/(5 − lam)² of the photon energy with respect to the quantum defect lam of the nf series is −2/(5 − lam)³, for positive lam other than 5. -/
theorem deriv_5f_term_wrt_quantum_defect (lam : ℝ) (hlam : 0 < lam) (hne : (5 - lam) ^ 2 ≠ 0) (hne1 : (5 - lam) ^ 3 ≠ 0) :
    deriv (fun lam ↦ (-1) / (5 - lam) ^ 2) lam = (-2) / (5 - lam) ^ 3 := by
  have hder : HasDerivAt (fun lam ↦ (-1) / (5 - lam) ^ 2) _ lam :=
    (hasDerivAt_const _ (-1)).fun_div (((hasDerivAt_id' _).const_sub 5).fun_pow 2) hne
  rw [hder.deriv]
  grind

end QuantumDefectsAndTheDF
